import Mathlib

/-!
# Copper with barriers against a barrierless metal: resistance per length and trench width

Two lines fill trenches of equal width and equal height H. One holds copper between two sidewall barriers, each of thickness b, which carry no current; the copper has the conducting width u. The other holds a metal M without a barrier, which conducts over the full trench width u + 2b. In each line the resistivity is uniform and equals a constant plus a size coefficient divided by the conducting width: the constants are rC for copper and rM for M, the size coefficients KC and KM. P stands for (rC·u + KC)(u + 2b)² − (rM·(u + 2b) + KM)u². The fraction of the trench width that copper fills is t = u/(u + 2b), and k is the square of this fraction.
-/

open Real

namespace CopperWithBarriersAgainstABarrierless

/-- The resistance per length of the copper line minus that of the barrierless line equals P divided by H·u²·(u + 2b)². -/
theorem resistance_per_length_difference (b u rC rM KC KM H P : ℝ) (hb : 0 < b) (hu : 0 < u) (hrC : 0 < rC) (hrM : 0 < rM)
    (hKC : 0 < KC) (hKM : 0 < KM) (hH : 0 < H)
    (eP : P = (rC * u + KC) * (u + 2 * b) ^ 2 - (rM * (u + 2 * b) + KM) * u ^ 2) :
    (rC + KC / u) / (H * u) - (rM + KM / (u + 2 * b)) / (H * (u + 2 * b)) = P / (H * u ^ 2 * (u + 2 * b) ^ 2) := by
  subst eP
  field_simp

/-- Written in terms of the fraction t of the trench width that copper fills, P equals the squared trench width (2b/(1 − t))² times the sum of a bulk part, t(rC − t·rM)·2b/(1 − t), and a size part, KC − t²·KM. -/
theorem crossover_polynomial_in_copper_fraction (b t rC rM KC KM : ℝ) (hb : 0 < b) (ht : 0 < t) (hrC : 0 < rC) (hrM : 0 < rM)
    (hKC : 0 < KC) (hKM : 0 < KM) (hne : 1 - t ≠ 0) :
    (rC * (2 * b * t / (1 - t)) + KC) * (2 * b * t / (1 - t) + 2 * b) ^ 2 - (rM * (2 * b * t / (1 - t) + 2 * b) + KM) * (2 * b * t / (1 - t)) ^ 2 = (2 * b / (1 - t)) ^ 2 * (t * (rC - t * rM) * 2 * b / (1 - t) + KC - t ^ 2 * KM) := by
  field_simp
  ring

/-- The trench width 2b/(1 − KC/KM) satisfies the condition that KC times the trench width equals KM times the conducting width of copper. This is the balance of the size terms if the full trench width is put in place of the conducting width in copper's resistivity. -/
theorem size_term_balance_with_full_width_in_copper_resistivity (b KC KM : ℝ) (hb : 0 < b) (hKC : 0 < KC) (hKM : 0 < KM) (hne : 1 - KC / KM ≠ 0) :
    KC * (2 * b / (1 - KC / KM)) = KM * (2 * b / (1 - KC / KM) - 2 * b) := by
  grind

/-- For the trench width 2b/(1 − √k), the derivative of its logarithm with respect to k, multiplied by k, is √k/(2(1 − √k)). -/
theorem log_sensitivity_of_trench_width (b k : ℝ) (hb : 0 < b) (hk : 0 < k) (hne : 1 - √k ≠ 0) (hne1 : 2 * (1 - √k) ≠ 0) :
    k * deriv (fun k ↦ log (2 * b / (1 - √k))) k = √k / (2 * (1 - √k)) := by
  have hder : HasDerivAt (fun k ↦ log (2 * b / (1 - √k))) _ k :=
    ((hasDerivAt_const _ (2 * b)).fun_div (((hasDerivAt_id' _).sqrt (by positivity)).const_sub 1) hne).log (by positivity)
  rw [hder.deriv]
  field_simp
  rw [Real.sq_sqrt (by positivity)]
  ring

end CopperWithBarriersAgainstABarrierless
